import Mathlib

/-!
# Pressure profile and protected length of a gas line with an excess-flow valve

An excess-flow valve at a gas source closes when the flow exceeds a set trip flow. Behind it, a uniform tube of inner diameter D is broken open over its full cross-section. The gas is ideal and isothermal, the flow is steady, and inertial pressure loss is neglected. P1 is the absolute pressure just behind the valve, and P2 is that of the surroundings and at the break. G is the mass flux (mass flow per cross-section), f the constant Darcy friction factor, and a² the ratio of pressure to density. The distance y is measured from the break back towards the valve. The protected length is the break distance at which the escaping flow equals the trip flow. With the other quantities fixed, it is proportional to P1² − P2².
-/

open Real

namespace PressureProfileAndProtectedLengthOf

/-- For the pressure profile p(y) = √(P2² + f G² a² y / D), the pressure rises with the distance y from the break at the rate f G² a² / (2 D p(y)). -/
theorem pressure_gradient_from_break (P2 G a f D y : ℝ) (hP2 : 0 < P2) (hG : 0 < G) (ha : 0 < a) (hf : 0 < f) (hD : 0 < D)
    (hy : 0 < y) :
    deriv (fun y ↦ √(P2 ^ 2 + f * G ^ 2 * a ^ 2 * y / D)) y = f * G ^ 2 * a ^ 2 / (2 * D * √(P2 ^ 2 + f * G ^ 2 * a ^ 2 * y / D)) := by
  have hder : HasDerivAt (fun y ↦ √(P2 ^ 2 + f * G ^ 2 * a ^ 2 * y / D)) _ y :=
    ((((hasDerivAt_id' _).const_mul (f * G ^ 2 * a ^ 2)).div_const D).const_add (P2 ^ 2)).sqrt (by positivity)
  rw [hder.deriv]
  ring

/-- The relative sensitivity of P1² − P2², and so of the protected length, to the delivery pressure P1 is 2 P1² / (P1² − P2²). -/
theorem relative_sensitivity_to_delivery_pressure (P1 P2 : ℝ) (hP1 : 0 < P1) (hP2 : 0 < P2) (hne : P1 ^ 2 - P2 ^ 2 ≠ 0) :
    P1 * deriv (fun P1 ↦ log (P1 ^ 2 - P2 ^ 2)) P1 = 2 * P1 ^ 2 / (P1 ^ 2 - P2 ^ 2) := by
  have hder : HasDerivAt (fun P1 ↦ log (P1 ^ 2 - P2 ^ 2)) _ P1 :=
    (((hasDerivAt_id' _).fun_pow 2).sub_const (P2 ^ 2)).log hne
  rw [hder.deriv]
  ring

end PressureProfileAndProtectedLengthOf
